import Mathlib

/-!
# Surface phase rule and the pressure difference between a liquid and its vapour

Fluid bulk phases, all linked by planar interfaces, are in equilibrium, with uniform temperature and chemical potentials. Every species is present in every bulk phase and passes freely between all phases, and the equilibrium conditions are taken as independent. There are nC species, nr independent reactions, nphi bulk phases, npsi surface phases and ns kinds of interface, a kind being named by the two bulk phases it separates.

A one-component model then has an incompressible liquid and an ideal vapour at fixed temperature T. Here q is the pressure at which the two coexist across a plane, m the chemical potential per molecule measured from its value at that coexistence, w the liquid's volume per molecule, and tau = k_B·T. The liquid pressure is q + m/w and the vapour pressure q·exp(m/tau).
-/

open Real

namespace SurfacePhaseRuleAndThePressure

/-- Taking nr reaction conditions, nphi − 1 pressure equalities and npsi − ns surface-tension equalities away from nC + 1 variables leaves nC − nr + 2 − nphi − (npsi − ns) degrees of freedom. -/
theorem planar_surface_phase_rule_count (nC nr nphi npsi ns : ℝ) (hnC : 0 < nC) (hnr : 0 < nr) (hnphi : 0 < nphi)
    (hnpsi : 0 < npsi) (hns : 0 < ns) :
    nC + 1 - nr - (nphi - 1) - (npsi - ns) = nC - nr + 2 - nphi - (npsi - ns) := by
  ring

/-- The derivative of the liquid pressure minus the vapour pressure with respect to the chemical potential m, at fixed temperature, is 1/w minus the vapour pressure divided by tau. -/
theorem deriv_liquid_vapour_pressure_difference (q m w tau : ℝ) (hq : 0 < q) (hm : 0 < m) (hw : 0 < w) (htau : 0 < tau) :
    deriv (fun m ↦ q + m / w - q * exp (m / tau)) m = 1 / w - q * exp (m / tau) / tau := by
  have hder : HasDerivAt (fun m ↦ q + m / w - q * exp (m / tau)) _ m :=
    (((hasDerivAt_id' _).div_const w).const_add q).fun_sub (((hasDerivAt_id' _).div_const tau).exp.const_mul q)
  rw [hder.deriv]
  ring

end SurfacePhaseRuleAndThePressure
